import Mathlib

/-!
# Phase and transmission of an attenuating half-wave film

Light of vacuum wavelength ll passes at normal incidence from a substrate of index s through a film of index n + ik and thickness dd into air, and is compared with a clear opening. Here kk is k, and w is n − 1. With reflections kept, the transmitted amplitude for unit incident amplitude is 4sZp/((Z + s)(Z + 1) − (Z − s)(Z − 1)p²), where Z is the film index and p the amplitude factor for one crossing. Physically Z and p are complex; in the theorems all variables are positive reals. With reflections neglected, the phase delay relative to air is φ = 2π·w·dd/ll and the intensity transmission is T = exp(−4π·kk·dd/ll). These expressions are taken as premises. A half-wave film has φ = π, and its transmission is called Tπ.
-/

open Real

namespace PhaseAndTransmissionOfAnAttenuating

/-- With the film index set to 1, as in the clear opening, the expression for the transmitted amplitude reduces to 2sp/(s + 1), here for real positive p. -/
theorem transmitted_amplitude_of_clear_opening (s p : ℝ) (hs : 0 < s) (hp : 0 < p)
    (hne : (1 + s) * (1 + 1) - (1 - s) * (1 - 1) * p ^ 2 ≠ 0) :
    4 * s * 1 * p / ((1 + s) * (1 + 1) - (1 - s) * (1 - 1) * p ^ 2) = 2 * s * p / (s + 1) := by
  field_simp
  ring

/-- For a real film index Z, one minus the product of the amplitude reflection coefficients (Z − s)/(Z + s) at the substrate and (Z − 1)/(Z + 1) at the air equals 2Z(s + 1)/((Z + s)(Z + 1)). -/
theorem one_sub_product_of_reflection_coefficients (Z s : ℝ) (hZ : 0 < Z) (hs : 0 < s) :
    1 - (Z - s) * (Z - 1) / ((Z + s) * (Z + 1)) = 2 * Z * (s + 1) / ((Z + s) * (Z + 1)) := by
  field_simp
  ring

/-- With reflections neglected, a film of thickness ll/(2w) delays the light by the phase π relative to air. -/
theorem phase_at_half_wave_thickness_eq_pi (w ll : ℝ) (hw : 0 < w) (hll : 0 < ll) :
    2 * π * w * (ll / (2 * w)) / ll = π := by
  field_simp

/-- With reflections neglected, the intensity transmission at the half-wave thickness ll/(2w) is Tπ = exp(−2π·kk/w). -/
theorem transmission_at_half_wave_thickness (w kk ll : ℝ) (hw : 0 < w) (hkk : 0 < kk) (hll : 0 < ll) :
    exp ((-4) * π * kk * (ll / (2 * w)) / ll) = exp ((-2) * π * kk / w) := by
  field_simp
  ring

/-- At any positive thickness, with reflections neglected, the attenuation exponent ln(1/T) = 4π·kk·dd/ll divided by twice the phase delay equals kk/w, that is k/(n − 1). -/
theorem attenuation_over_twice_phase_eq_index_ratio (w kk dd ll : ℝ) (hw : 0 < w) (hkk : 0 < kk) (hdd : 0 < dd) (hll : 0 < ll) :
    4 * π * kk * dd / ll / (2 * (2 * π * w * dd / ll)) = kk / w := by
  field_simp
  ring

/-- At fixed w, the logarithmic derivative of Tπ = exp(−2π·kk/w) with respect to the extinction coefficient kk equals (ln Tπ)/kk. -/
theorem log_deriv_half_wave_transmission_wrt_extinction (w kk : ℝ) (hw : 0 < w) (hkk : 0 < kk) :
    deriv (fun kk ↦ exp ((-2) * π * kk / w)) kk / exp ((-2) * π * kk / w) = (-2) * π * kk / w / kk := by
  have hder : HasDerivAt (fun kk ↦ exp ((-2) * π * kk / w)) _ kk :=
    (((hasDerivAt_id' _).const_mul ((-2) * π)).div_const w).exp
  rw [hder.deriv]
  field_simp

/-- At fixed kk, the logarithmic derivative of Tπ = exp(−2π·kk/w) with respect to w = n − 1 equals −(ln Tπ)/w. -/
theorem log_deriv_half_wave_transmission_wrt_index_excess (w kk : ℝ) (hw : 0 < w) (hkk : 0 < kk) :
    deriv (fun w ↦ exp ((-2) * π * kk / w)) w / exp ((-2) * π * kk / w) = (-((-2) * π * kk / w)) / w := by
  have hder : HasDerivAt (fun w ↦ exp ((-2) * π * kk / w)) _ w :=
    ((hasDerivAt_const _ ((-2) * π * kk)).fun_div (hasDerivAt_id' _) (by positivity)).exp
  rw [hder.deriv]
  field_simp
  ring

end PhaseAndTransmissionOfAnAttenuating
